import Mathlib

/-!
# Sticking coefficient of P₄ on GaP with returning product tetramers

P₄ molecules arrive on a GaP surface with surplus free Ga and enter a mobile precursor state of areal density n and desorption lifetime τ. They react in pairs, with k·n² events per unit area and time and constant k. Each event puts four P atoms into the crystal and forms one new P₄, which returns to the precursor state with probability p, independent of n, and otherwise leaves. Returned molecules behave like new arrivals, and no phosphorus leaves the crystal.

With J the arriving flux of P₄ molecules, x = k·τ²·J is the dimensionless supply and U = n/(J·τ) the scaled precursor density, the positive root of the steady-state balance 1 = U + (2 − p)·x·U². Sp is the sticking coefficient, the incorporated fraction of the arriving phosphorus, and S0s is its value at p = 0. The abbreviation qs stands for √(1 + 8x).
-/

open Real

namespace StickingCoefficientOfPOnGap

/-- For the given closed forms of the scaled precursor density U and the sticking coefficient Sp, x·U² equals Sp. -/
theorem sticking_coefficient_from_scaled_precursor_density (x p Sp U : ℝ) (hx : 0 < x) (hp : 0 < p) (hne : (1 + √(1 + 4 * (2 - p) * x)) ^ 2 ≠ 0)
    (hne1 : 1 + √(1 + 4 * (2 - p) * x) ≠ 0)
    (eSp : Sp = 4 * x / (1 + √(1 + 4 * (2 - p) * x)) ^ 2)
    (eU : U = 2 / (1 + √(1 + 4 * (2 - p) * x))) :
    x * U ^ 2 = Sp := by
  subst eU eSp
  field_simp
  ring

/-- The derivative of the sticking coefficient with respect to the return probability p, taken at p = 0 with x fixed, is S0s·(qs − 1)/(2·qs). -/
theorem deriv_sticking_coefficient_at_zero_return_probability (x qs S0s : ℝ) (hx : 0 < x) (hne : (1 + √(1 + 4 * (2 - 0) * x)) ^ 2 ≠ 0)
    (eqs : qs = √(1 + 8 * x)) (eS0s : S0s = 4 * x / (1 + qs) ^ 2) :
    deriv (fun p ↦ 4 * x / (1 + √(1 + 4 * (2 - p) * x)) ^ 2) 0 = S0s * (qs - 1) / (2 * qs) := by
  subst eS0s eqs
  have hder : HasDerivAt (fun p ↦ 4 * x / (1 + √(1 + 4 * (2 - p) * x)) ^ 2) _ 0 :=
    (hasDerivAt_const _ (4 * x)).fun_div ((((((((hasDerivAt_id' _).const_sub 2).const_mul 4).mul_const x).const_add 1).sqrt (by positivity)).const_add 1).fun_pow 2) (by positivity)
  rw [hder.deriv]
  grind

end StickingCoefficientOfPOnGap
